import Mathlib

/-!
# Moment identities for the centroid and width of a dipole spectrum

A dipole spectrum with positive excitation energies ωₙ and strengths Sₙ has moments mₖ = ΣSₙωₙᵏ, with E₁² = m₁/m₋₁ and E₃² = m₃/m₁. For three lines, x1, x2, x3 are the energies, s1, s2, s3 the strengths, gm, g0, g1, g2, g3 the moments m₋₁, m₀, m₁, m₂, m₃, gc the centroid and gv the variance.

A two-mode model of a metal cluster (ħ = 1) couples a bright oscillator to a dark one of frequency wv. Its unit-mass force-constant matrix has diagonal elements ea² + dl² and wv² and off-diagonal element dl·wv, where ea is E₁ and dl measures the coupling. Its solution is taken as given: wps and wms are the upper and lower normal frequencies, Tsym and Usym their sum and difference, fps and fms their fractions of m₁. The weighted means q2 and q3 are m₂/m₁ and m₃/m₁.
-/

open Real

namespace MomentIdentitiesForTheCentroidAnd

/-- For three lines, m₋₁m₁ − m₀² equals the sum of SᵢSⱼ(ωᵢ − ωⱼ)²/(ωᵢωⱼ) over the three pairs of lines. -/
theorem moment_gap_at_m0_eq_pair_sum (x1 x2 x3 s1 s2 s3 g0 g1 gm : ℝ) (hx1 : 0 < x1) (hx2 : 0 < x2) (hx3 : 0 < x3)
    (hs1 : 0 < s1) (hs2 : 0 < s2) (hs3 : 0 < s3) (eg0 : g0 = s1 + s2 + s3)
    (eg1 : g1 = s1 * x1 + s2 * x2 + s3 * x3) (egm : gm = s1 / x1 + s2 / x2 + s3 / x3) :
    gm * g1 - g0 ^ 2 = s1 * s2 * (x1 - x2) ^ 2 / (x1 * x2) + s1 * s3 * (x1 - x3) ^ 2 / (x1 * x3) + s2 * s3 * (x2 - x3) ^ 2 / (x2 * x3) := by
  subst egm eg1 eg0
  field_simp
  ring

/-- For three lines, m₀m₂ − m₁² equals the sum of SᵢSⱼ(ωᵢ − ωⱼ)² over the three pairs of lines. -/
theorem moment_gap_at_m1_eq_pair_sum (x1 x2 x3 s1 s2 s3 g0 g1 g2 : ℝ) (hx1 : 0 < x1) (hx2 : 0 < x2) (hx3 : 0 < x3)
    (hs1 : 0 < s1) (hs2 : 0 < s2) (hs3 : 0 < s3) (eg0 : g0 = s1 + s2 + s3)
    (eg1 : g1 = s1 * x1 + s2 * x2 + s3 * x3)
    (eg2 : g2 = s1 * x1 ^ 2 + s2 * x2 ^ 2 + s3 * x3 ^ 2) :
    g0 * g2 - g1 ^ 2 = s1 * s2 * (x1 - x2) ^ 2 + s1 * s3 * (x1 - x3) ^ 2 + s2 * s3 * (x2 - x3) ^ 2 := by
  subst eg2 eg1 eg0
  ring

/-- For three lines, m₁m₃ − m₂² equals the sum of SᵢSⱼωᵢωⱼ(ωᵢ − ωⱼ)² over the three pairs of lines. -/
theorem moment_gap_at_m2_eq_pair_sum (x1 x2 x3 s1 s2 s3 g1 g2 g3 : ℝ) (hx1 : 0 < x1) (hx2 : 0 < x2) (hx3 : 0 < x3)
    (hs1 : 0 < s1) (hs2 : 0 < s2) (hs3 : 0 < s3) (eg1 : g1 = s1 * x1 + s2 * x2 + s3 * x3)
    (eg2 : g2 = s1 * x1 ^ 2 + s2 * x2 ^ 2 + s3 * x3 ^ 2)
    (eg3 : g3 = s1 * x1 ^ 3 + s2 * x2 ^ 3 + s3 * x3 ^ 3) :
    g1 * g3 - g2 ^ 2 = s1 * s2 * x1 * x2 * (x1 - x2) ^ 2 + s1 * s3 * x1 * x3 * (x1 - x3) ^ 2 + s2 * s3 * x2 * x3 * (x2 - x3) ^ 2 := by
  subst eg3 eg2 eg1
  ring

/-- For three lines with centroid Ē and variance σ², the weighted sum of squares (1/m₁) Σ (Sₙ/ωₙ)[ωₙ(2Ē − ωₙ) − E₁²]² equals E₃² − E₁² − 4σ². -/
theorem width_bound_remainder_eq_sum_of_squares (x1 x2 x3 s1 s2 s3 g1 g3 g0 gc gm g2 gv : ℝ) (hx1 : 0 < x1) (hx2 : 0 < x2) (hx3 : 0 < x3)
    (hs1 : 0 < s1) (hs2 : 0 < s2) (hs3 : 0 < s3) (eg1 : g1 = s1 * x1 + s2 * x2 + s3 * x3)
    (eg3 : g3 = s1 * x1 ^ 3 + s2 * x2 ^ 3 + s3 * x3 ^ 3) (eg0 : g0 = s1 + s2 + s3)
    (egc : gc = g1 / g0) (egm : gm = s1 / x1 + s2 / x2 + s3 / x3)
    (eg2 : g2 = s1 * x1 ^ 2 + s2 * x2 ^ 2 + s3 * x3 ^ 2) (egv : gv = g2 / g0 - gc ^ 2) :
    (s1 * (x1 * (2 * gc - x1) - g1 / gm) ^ 2 / x1 + s2 * (x2 * (2 * gc - x2) - g1 / gm) ^ 2 / x2 + s3 * (x3 * (2 * gc - x3) - g1 / gm) ^ 2 / x3) / g1 = g3 / g1 - g1 / gm - 4 * gv := by
  subst egv eg2 egm egc eg0 eg3 eg1
  field_simp
  ring

/-- For two lines of equal strength s1, the third strength being zero, E₁² equals the square of their mean energy minus the square of half their splitting. -/
theorem equal_doublet_e1_sq_eq_mean_sq_sub_half_splitting_sq (x1 x2 x3 s1 : ℝ) (hx1 : 0 < x1) (hx2 : 0 < x2) (hx3 : 0 < x3) (hs1 : 0 < s1)
    (hne : s1 / x1 + s1 / x2 + 0 / x3 ≠ 0) :
    (s1 * x1 + s1 * x2 + 0 * x3) / (s1 / x1 + s1 / x2 + 0 / x3) = ((x1 + x2) / 2) ^ 2 - ((x1 - x2) / 2) ^ 2 := by
  field_simp
  ring

/-- For two lines of equal strength s1, the third strength being zero, E₃² − E₁² equals the square of their splitting. -/
theorem equal_doublet_e3_sq_sub_e1_sq_eq_splitting_sq (x1 x2 x3 s1 : ℝ) (hx1 : 0 < x1) (hx2 : 0 < x2) (hx3 : 0 < x3) (hs1 : 0 < s1)
    (hne : s1 * x1 + s1 * x2 + 0 * x3 ≠ 0) (hne1 : s1 / x1 + s1 / x2 + 0 / x3 ≠ 0) :
    (s1 * x1 ^ 3 + s1 * x2 ^ 3 + 0 * x3 ^ 3) / (s1 * x1 + s1 * x2 + 0 * x3) - (s1 * x1 + s1 * x2 + 0 * x3) / (s1 / x1 + s1 / x2 + 0 / x3) = (x1 - x2) ^ 2 := by
  field_simp
  ring

/-- In the two-mode model, m₃/m₁, the mean of the squared normal frequencies weighted by fps and fms, equals ea² + dl², which does not contain the dark frequency. -/
theorem two_mode_m3_over_m1 (ea dl wv Tsym Usym fms fps wms wps q3 : ℝ) (hea : 0 < ea) (hdl : 0 < dl) (hwv : 0 < wv)
    (hne : Tsym * Usym ≠ 0) (eTsym : Tsym = √((ea + wv) ^ 2 + dl ^ 2))
    (eUsym : Usym = √((ea - wv) ^ 2 + dl ^ 2))
    (efms : fms = (1 - (ea ^ 2 + dl ^ 2 - wv ^ 2) / (Tsym * Usym)) / 2)
    (efps : fps = (1 + (ea ^ 2 + dl ^ 2 - wv ^ 2) / (Tsym * Usym)) / 2)
    (ewms : wms = (Tsym - Usym) / 2) (ewps : wps = (Tsym + Usym) / 2)
    (eq3 : q3 = fps * wps ^ 2 + fms * wms ^ 2) :
    q3 = ea ^ 2 + dl ^ 2 := by
  subst eq3 ewps ewms efps efms eUsym eTsym
  grind

/-- In the two-mode model, m₂/m₁, the mean of the normal frequencies weighted by fps and fms, equals (ea² + dl² + ea·wv)/Tsym. -/
theorem two_mode_m2_over_m1 (ea dl wv Tsym Usym fms fps wms wps q2 : ℝ) (hea : 0 < ea) (hdl : 0 < dl) (hwv : 0 < wv)
    (hne : Tsym * Usym ≠ 0) (eTsym : Tsym = √((ea + wv) ^ 2 + dl ^ 2))
    (eUsym : Usym = √((ea - wv) ^ 2 + dl ^ 2))
    (efms : fms = (1 - (ea ^ 2 + dl ^ 2 - wv ^ 2) / (Tsym * Usym)) / 2)
    (efps : fps = (1 + (ea ^ 2 + dl ^ 2 - wv ^ 2) / (Tsym * Usym)) / 2)
    (ewms : wms = (Tsym - Usym) / 2) (ewps : wps = (Tsym + Usym) / 2)
    (eq2 : q2 = fps * wps + fms * wms) :
    q2 = (ea ^ 2 + dl ^ 2 + ea * wv) / Tsym := by
  subst eq2 ewps ewms efps efms eUsym eTsym
  grind

/-- In the two-mode model, the difference between E₃² = m₃/m₁ and (m₂/m₁)² equals dl²·wv²/Tsym². -/
theorem two_mode_gap_between_e3_sq_and_m2_over_m1_sq (ea dl wv Tsym Usym fms fps wms wps q2 q3 : ℝ) (hea : 0 < ea) (hdl : 0 < dl)
    (hwv : 0 < wv) (hne : Tsym * Usym ≠ 0) (eTsym : Tsym = √((ea + wv) ^ 2 + dl ^ 2))
    (eUsym : Usym = √((ea - wv) ^ 2 + dl ^ 2))
    (efms : fms = (1 - (ea ^ 2 + dl ^ 2 - wv ^ 2) / (Tsym * Usym)) / 2)
    (efps : fps = (1 + (ea ^ 2 + dl ^ 2 - wv ^ 2) / (Tsym * Usym)) / 2)
    (ewms : wms = (Tsym - Usym) / 2) (ewps : wps = (Tsym + Usym) / 2)
    (eq2 : q2 = fps * wps + fms * wms) (eq3 : q3 = fps * wps ^ 2 + fms * wms ^ 2) :
    q3 - q2 ^ 2 = dl ^ 2 * wv ^ 2 / Tsym ^ 2 := by
  subst eq3 eq2 ewps ewms efps efms eUsym eTsym
  grind

end MomentIdentitiesForTheCentroidAnd
